import Mathlib

/-!
# Saturation of a laser-driven two-level centre in a dielectric

A two-level centre, such as silicon-vacancy in diamond, is driven by a linearly polarised laser in a transparent, nonmagnetic dielectric of refractive index nn. Its saturation parameter is s₀ = Ω²T₁T₂, with Rabi frequency Om = Ω, lifetime t1 = T₁, total decay rate Gm = Γ = 1/T₁ and coherence time tc = T₂, where 1/T₂ = 1/(2T₁) + pure dephasing rate.

Further, dd is the transition dipole, Ea the field amplitude, ct = |cos θ| for their angle θ, ll the vacuum wavelength λ, et the fraction η of decays radiating on the driven line, hb = ħ = h/(2π), cl the vacuum light speed c, and ep = ε₀. Thus Ω = dd·Ea·ct/hb. The formulas for the intensity Inten = I and the golden-rule emission rate Grad = ηΓ are premises. IsatS is the saturation intensity. All variables are positive.
-/

open Real

namespace SaturationOfALaserDrivenTwo

/-- Given the intensity and the golden-rule emission rate, the squared Rabi frequency equals 3λ³η cos²θ ΓI/(2πn²hc), where Γ = Grad/η and n is the refractive index. -/
theorem rabi_frequency_sq_in_terms_of_intensity (dd Ea nn hb cl ep ll et ct Grad Inten : ℝ) (hdd : 0 < dd) (hEa : 0 < Ea) (hnn : 0 < nn)
    (hhb : 0 < hb) (hcl : 0 < cl) (hep : 0 < ep) (hll : 0 < ll) (het : 0 < et) (hct : 0 < ct)
    (eGrad : Grad = nn * (2 * π * cl / ll) ^ 3 * dd ^ 2 / (3 * π * ep * hb * cl ^ 3))
    (eInten : Inten = nn * ep * cl * Ea ^ 2 / 2) :
    (dd * Ea * ct / hb) ^ 2 = 3 * ll ^ 3 * et * ct ^ 2 * (Grad / et) * Inten / (2 * π * nn ^ 2 * (2 * π * hb) * cl) := by
  subst eInten eGrad
  field_simp

/-- Given the intensity and the golden-rule emission rate, the saturation parameter Ω²T₁T₂, with T₁ = η/Grad, equals the intensity divided by the saturation intensity 2πn²hc/(3λ³η cos²θ T₂). -/
theorem saturation_parameter_eq_intensity_ratio (dd Ea nn hb cl ep ll et ct tc Grad Inten IsatS : ℝ) (hdd : 0 < dd) (hEa : 0 < Ea)
    (hnn : 0 < nn) (hhb : 0 < hb) (hcl : 0 < cl) (hep : 0 < ep) (hll : 0 < ll) (het : 0 < et)
    (hct : 0 < ct) (htc : 0 < tc)
    (eGrad : Grad = nn * (2 * π * cl / ll) ^ 3 * dd ^ 2 / (3 * π * ep * hb * cl ^ 3))
    (eInten : Inten = nn * ep * cl * Ea ^ 2 / 2)
    (eIsatS : IsatS = 2 * π * nn ^ 2 * (2 * π * hb) * cl / (3 * ll ^ 3 * et * ct ^ 2 * tc)) :
    (dd * Ea * ct / hb) ^ 2 * (et / Grad) * tc = Inten / IsatS := by
  subst eIsatS eInten eGrad
  field_simp

/-- When the pure dephasing rate is zero, the saturation parameter Ω²T₁T₂ equals 2Ω²T₁². -/
theorem saturation_parameter_without_dephasing (Om t1 : ℝ) (hOm : 0 < Om) (ht1 : 0 < t1) (hne : 1 / (2 * t1) + 0 ≠ 0) :
    Om ^ 2 * t1 * (1 / (1 / (2 * t1) + 0)) = 2 * Om ^ 2 * t1 ^ 2 := by
  field_simp
  ring

/-- For purely radiative decay on the driven line (η = 1), an aligned dipole (|cos θ| = 1) and no pure dephasing (T₂ = 2/Γ), the expression for the saturation intensity reduces to πn²hcΓ/(3λ³). -/
theorem saturation_intensity_in_radiative_limit (nn hb cl ll Gm : ℝ) (hnn : 0 < nn) (hhb : 0 < hb) (hcl : 0 < cl) (hll : 0 < ll)
    (hGm : 0 < Gm) :
    2 * π * nn ^ 2 * (2 * π * hb) * cl / (3 * ll ^ 3 * 1 * 1 ^ 2 * (2 / Gm)) = π * nn ^ 2 * (2 * π * hb) * cl * Gm / (3 * ll ^ 3) := by
  field_simp

end SaturationOfALaserDrivenTwo
